import Mathlib

/-!
# Two-step radiative cascade: intermediate population and photon spectra

An atom at rest, prepared in level a, decays a→b→c with population decay rates Γa and Γb (r=Γa/Γb). It emits two distinguishable photons with angular-frequency detunings δ₁ and δ₂ (s=δ₁+δ₂). The couplings have rotating-wave form and are frequency-independent. With the Lorentzian L(Γ,δ)=(Γ/2π)/(δ²+Γ²/4), the joint spectrum is S=L(Γa,s)·L(Γb,δ₂) and the first line is L(Γa+Γb,δ₁).

The symbols depend on the theorem.
Rate equation: ga=Γa, gb=Γb, and t is time.
Slow upper level: u=r, x=2δ₁/Γb, y=2s/Γa.
Fast upper level: u=1/r, x=2δ₁/Γa, y=2δ₂/Γb.
Line core and wings: ga is the first line's full width at half maximum, Γa+Γb; u=δ₁² in the core and u=1/δ₁² in the wings.
Equal rates: ga=Γa=Γb, x=δ₁, v=δ₂+δ₁/2.

Derivatives are taken with respect to t in the rate equation and with respect to u elsewhere.
-/

open Real

namespace TwoStepRadiativeCascadeIntermediatePopulation

/-- For unequal positive rates and t > 0, the intermediate population Pb = Γa(exp(−Γa·t) − exp(−Γb·t))/(Γb − Γa) satisfies dPb/dt = Γa·Pa − Γb·Pb, where Pa = exp(−Γa·t) is the upper population. -/
theorem intermediate_population_satisfies_rate_equation (ga gb t : ℝ) (hga : 0 < ga) (hgb : 0 < gb) (ht : 0 < t) (hne : gb - ga ≠ 0) :
    deriv (fun t ↦ ga * (exp ((-ga) * t) - exp ((-gb) * t)) / (gb - ga)) t = ga * exp ((-ga) * t) - gb * ga * (exp ((-ga) * t) - exp ((-gb) * t)) / (gb - ga) := by
  have hder : HasDerivAt (fun t ↦ ga * (exp ((-ga) * t) - exp ((-gb) * t)) / (gb - ga)) _ t :=
    ((((hasDerivAt_id' _).const_mul (-ga)).exp.fun_sub ((hasDerivAt_id' _).const_mul (-gb)).exp).const_mul ga).div_const (gb - ga)
  rw [hder.deriv]
  field_simp
  ring

/-- At fixed x = 2δ₁/Γb and y = 2s/Γa, the ratio S/(L(Γa,s)·L(Γb,δ₁)) = (1 + x²)/(1 + (uy − x)²) has derivative 2xy/(1 + x²) with respect to u = r at u = 0. -/
theorem slow_upper_level_spectrum_first_order_coefficient (x y : ℝ) (hne : 1 + (0 * y - x) ^ 2 ≠ 0) (hne1 : 1 + x ^ 2 ≠ 0) :
    deriv (fun u ↦ (1 + x ^ 2) / (1 + (u * y - x) ^ 2)) 0 = 2 * x * y / (1 + x ^ 2) := by
  have hder : HasDerivAt (fun u ↦ (1 + x ^ 2) / (1 + (u * y - x) ^ 2)) _ 0 :=
    (hasDerivAt_const _ (1 + x ^ 2)).fun_div (((((hasDerivAt_id' _).mul_const y).sub_const x).fun_pow 2).const_add 1) (by positivity)
  rw [hder.deriv]
  field_simp
  ring

/-- At fixed x = 2δ₁/Γa and y = 2δ₂/Γb, the ratio of the joint spectrum to that of two independent lines, S/(L(Γa,δ₁)·L(Γb,δ₂)) = (1 + x²)/(1 + (x + uy)²), has derivative −2xy/(1 + x²) with respect to u = 1/r at u = 0. -/
theorem fast_upper_level_spectrum_first_order_coefficient (x y : ℝ) (hne : 1 + (x + 0 * y) ^ 2 ≠ 0) (hne1 : 1 + x ^ 2 ≠ 0) :
    deriv (fun u ↦ (1 + x ^ 2) / (1 + (x + u * y) ^ 2)) 0 = (-2) * x * y / (1 + x ^ 2) := by
  have hder : HasDerivAt (fun u ↦ (1 + x ^ 2) / (1 + (x + u * y) ^ 2)) _ 0 :=
    (hasDerivAt_const _ (1 + x ^ 2)).fun_div (((((hasDerivAt_id' _).mul_const y).const_add x).fun_pow 2).const_add 1) (by positivity)
  rw [hder.deriv]
  field_simp
  ring

/-- For a Lorentzian line of full width ga, the derivative with respect to the squared detuning u at line centre is −(2/(π·ga))·4/ga². -/
theorem line_core_slope_in_squared_detuning (ga : ℝ) (hga : 0 < ga) (hne : 0 + ga ^ 2 / 4 ≠ 0) :
    deriv (fun u ↦ ga / (2 * π) / (u + ga ^ 2 / 4)) 0 = (-(2 / (π * ga))) * 4 / ga ^ 2 := by
  have hder : HasDerivAt (fun u ↦ ga / (2 * π) / (u + ga ^ 2 / 4)) _ 0 :=
    (hasDerivAt_const _ (ga / (2 * π))).fun_div ((hasDerivAt_id' _).add_const (ga ^ 2 / 4)) (by positivity)
  rw [hder.deriv]
  field_simp
  ring

/-- A Lorentzian of full width ga multiplied by the squared detuning, written as (ga/2π)/(1 + u·ga²/4) in the inverse squared detuning u, has derivative −(ga/2π)·ga²/4 at u = 0. -/
theorem line_wing_slope_in_inverse_squared_detuning (ga : ℝ) (hga : 0 < ga) (hne : 1 + 0 * ga ^ 2 / 4 ≠ 0) :
    deriv (fun u ↦ ga / (2 * π) / (1 + u * ga ^ 2 / 4)) 0 = (-(ga / (2 * π))) * ga ^ 2 / 4 := by
  have hder : HasDerivAt (fun u ↦ ga / (2 * π) / (1 + u * ga ^ 2 / 4)) _ 0 :=
    (hasDerivAt_const _ (ga / (2 * π))).fun_div ((((hasDerivAt_id' _).mul_const (ga ^ 2)).div_const 4).const_add 1) (by positivity)
  rw [hder.deriv]
  ring

/-- When both rates equal ga, the denominator of the joint spectrum, ((v + x/2)² + ga²/4)·((v − x/2)² + ga²/4), equals v⁴ + (ga² − x²)v²/2 + (x² + ga²)²/16. -/
theorem equal_rate_spectrum_denominator_is_even_quartic (ga v x : ℝ) (hga : 0 < ga) (hv : 0 < v) :
    ((v + x / 2) ^ 2 + ga ^ 2 / 4) * ((v - x / 2) ^ 2 + ga ^ 2 / 4) = v ^ 4 + (ga ^ 2 - x ^ 2) * v ^ 2 / 2 + (x ^ 2 + ga ^ 2) ^ 2 / 16 := by
  ring

end TwoStepRadiativeCascadeIntermediatePopulation
